import Mathlib

/-!
# Heat flow in a radiating silicon crystal: interface flux and rim field

A long cylindrical silicon crystal of radius r grows from its melt and loses heat by radiation from its side. Its flat interface, at z = 0, has the melting temperature Tm. The thermal conductivity at temperature T is km·Tm/T, so km is its value at Tm.

The one-dimensional profile is for surroundings at zero temperature and neglects heat carried by the crystal's motion. There, g is the emissivity times the Stefan–Boltzmann constant, z the height above the interface, and q00 the flux √(g·km·Tm⁵/r).

Near the rim, where interface and side meet, x is the distance inward from the side and y the height above the interface. Then √(x² + y²) is the distance from the rim and arctan(y/x) the angle measured from the interface. The rim function y·ln √(x² + y²) + x·arctan(y/x) gives the shape of the leading heat-flow potential there, up to a constant factor and a term proportional to y.
-/

open Real

namespace HeatFlowInARadiatingSilicon

/-- For the temperature profile Tm/√(1 + 2·q00·z/(km·Tm)), the upward conductive heat flux at the interface z = 0 equals q00. -/
theorem interface_flux_of_temperature_profile (Tm km g r q00 : ℝ) (hTm : 0 < Tm) (hkm : 0 < km) (hg : 0 < g) (hr : 0 < r)
    (hne : Tm / √(1 + 2 * √(g * km * Tm ^ 5 / r) * 0 / (km * Tm)) ≠ 0)
    (hne1 : √(1 + 2 * √(g * km * Tm ^ 5 / r) * 0 / (km * Tm)) ≠ 0)
    (eq00 : q00 = √(g * km * Tm ^ 5 / r)) :
    -(km * Tm / (Tm / √(1 + 2 * √(g * km * Tm ^ 5 / r) * 0 / (km * Tm))) * deriv (fun z ↦ Tm / √(1 + 2 * √(g * km * Tm ^ 5 / r) * z / (km * Tm))) 0) = q00 := by
  subst eq00
  have hder : HasDerivAt (fun z ↦ Tm / √(1 + 2 * √(g * km * Tm ^ 5 / r) * z / (km * Tm))) _ 0 :=
    (hasDerivAt_const _ Tm).fun_div (((((hasDerivAt_id' _).const_mul (2 * √(g * km * Tm ^ 5 / r))).div_const (km * Tm)).const_add 1).sqrt (by positivity)) (by positivity)
  rw [hder.deriv]
  grind

/-- Inside the crystal, the derivative of the rim function with respect to x at fixed height y is the angle arctan(y/x). -/
theorem deriv_rim_function_eq_angle (x y : ℝ) (hx : 0 < x) (hy : 0 < y) :
    deriv (fun x ↦ y * log (√(x ^ 2 + y ^ 2)) + x * arctan (y / x)) x = arctan (y / x) := by
  have hder : HasDerivAt (fun x ↦ y * log (√(x ^ 2 + y ^ 2)) + x * arctan (y / x)) _ x :=
    ((((((hasDerivAt_id' _).fun_pow 2).add_const (y ^ 2)).sqrt (by positivity)).log (by positivity)).const_mul y).fun_add ((hasDerivAt_id' _).fun_mul ((hasDerivAt_const _ y).fun_div (hasDerivAt_id' _) (by positivity)).arctan)
  rw [hder.deriv]
  field_simp
  rw [Real.sq_sqrt (by positivity)]
  ring

end HeatFlowInARadiatingSilicon
